import Mathlib

/-!
# Debris accumulation in a recycled polishing slurry loop

Slurry flows from a tank to a polishing pad at the constant volume flow Qx. The pad adds debris at the constant mass rate Gx. A fraction rx of the outflow returns to the tank through a filter that retains the fraction fx of the debris reaching it. The rest is drained and replaced by debris-free slurry. Debris leaves only through filter or drain. The fraction surviving one circuit is sx = rx(1 − fx). The accumulation factor Mx = 1/(1 − rx(1 − fx)) is the steady debris concentration at the pad outlet divided by the single-pass concentration Gx/Qx.

For the start-up, the tank is well mixed, has constant volume Vx and is clean at time zero; pad, pipes and filter hold no liquid. At time tx the debris mass concentration is cinx in the tank and at the pad inlet, and cinx + Gx/Qx at the pad outlet.
-/

open Real

namespace DebrisAccumulationInARecycledPolishing

/-- The share rx·fx·Mx of the generated debris that the filter collects in the steady state equals rx·fx/(1 − rx + rx·fx). -/
theorem filter_share_closed_form (rx fx Mx : ℝ) (hrx : 0 < rx) (hfx : 0 < fx) (hne : 1 - rx * (1 - fx) ≠ 0)
    (hne1 : 1 - rx + rx * fx ≠ 0) (eMx : Mx = 1 / (1 - rx * (1 - fx))) :
    rx * fx * Mx = rx * fx / (1 - rx + rx * fx) := by
  subst eMx
  ring

/-- The reciprocal of the accumulation factor equals the filter efficiency fx plus the term (1 − rx)(1 − fx). -/
theorem inverse_accumulation_factor_split (rx fx Mx : ℝ) (hrx : 0 < rx) (hfx : 0 < fx) (hne : 1 - rx * (1 - fx) ≠ 0)
    (hne1 : Mx ≠ 0) (eMx : Mx = 1 / (1 - rx * (1 - fx))) :
    1 / Mx = fx + (1 - rx) * (1 - fx) := by
  subst eMx
  field_simp
  ring

/-- At a fixed recycled fraction rx, the derivative of the accumulation factor with respect to the filter efficiency fx is −rx·Mx². -/
theorem accumulation_factor_deriv_filter_efficiency (rx fx Mx : ℝ) (hrx : 0 < rx) (hfx : 0 < fx) (hne : 1 - rx * (1 - fx) ≠ 0)
    (eMx : Mx = 1 / (1 - rx * (1 - fx))) :
    deriv (fun fx ↦ 1 / (1 - rx * (1 - fx))) fx = (-rx) * Mx ^ 2 := by
  subst eMx
  have hder : HasDerivAt (fun fx ↦ 1 / (1 - rx * (1 - fx))) _ fx :=
    (hasDerivAt_const _ 1).fun_div ((((hasDerivAt_id' _).const_sub 1).const_mul rx).const_sub 1) hne
  rw [hder.deriv]
  field_simp
  ring

/-- For sx ≠ 1, the inlet concentration cinx = (1/(1 − sx) − 1)(Gx/Qx)(1 − exp(−(1 − sx)·Qx·tx/Vx)) satisfies the debris balance of the tank. Vx times its time derivative equals the returning debris flow sx·Qx·(cinx + Gx/Qx) minus the flow Qx·cinx delivered to the pad. -/
theorem inlet_transient_satisfies_tank_balance (Gx Qx Vx tx sx cinx : ℝ) (hGx : 0 < Gx) (hQx : 0 < Qx) (hVx : 0 < Vx) (htx : 0 < tx)
    (hsx : 0 < sx) (hne : 1 - sx ≠ 0)
    (ecinx : cinx = (1 / (1 - sx) - 1) * (Gx / Qx) * (1 - exp ((-(1 - sx)) * Qx * tx / Vx))) :
    Vx * deriv (fun tx ↦ (1 / (1 - sx) - 1) * (Gx / Qx) * (1 - exp ((-(1 - sx)) * Qx * tx / Vx))) tx = sx * Qx * (cinx + Gx / Qx) - Qx * cinx := by
  subst ecinx
  have hder : HasDerivAt (fun tx ↦ (1 / (1 - sx) - 1) * (Gx / Qx) * (1 - exp ((-(1 - sx)) * Qx * tx / Vx))) _ tx :=
    ((((hasDerivAt_id' _).const_mul ((-(1 - sx)) * Qx)).div_const Vx).exp.const_sub 1).const_mul ((1 / (1 - sx) - 1) * (Gx / Qx))
  rw [hder.deriv]
  field_simp
  ring

end DebrisAccumulationInARecycledPolishing
